import Mathlib

/-!
# Relay control of a furnace zone with dead time: slopes at the temperature peak and radiative loss

A relay heats a furnace zone. The temperature's deviation y from the set point obeys tau·dy/dt + y(t) = Kg·u(t − th), with time t, time constant tau, gain Kg and dead time th; u is heater power minus its bias. An ideal relay of amplitude dr sets u = +dr when y < 0 and u = −dr when y > 0. The constants tau, Kg, th, dr are positive. Starting from y(0) = 0, with u = +dr during the preceding dead time, y rises until t = th, reaching a = Kg·dr·(1 − exp(−th/tau)), then falls. In the general step, v is a constant delayed input and yi the value of y at t = 0. The linear equation comes from linearizing a heat balance with radiation proportional to the fourth power of temperature; Tz is the absolute set-point temperature and z = y/Tz.
-/

open Real

namespace RelayControlOfAFurnaceZone

/-- For a constant delayed input v, the curve y(t) = Kg·v + (yi − Kg·v)·exp(−t/tau) satisfies tau·dy/dt + y = Kg·v at every t > 0. -/
theorem exponential_relaxation_solves_plant_equation (t tau Kg v yi : ℝ) (ht : 0 < t) (htau : 0 < tau) (hKg : 0 < Kg) :
    tau * deriv (fun t ↦ Kg * v + (yi - Kg * v) * exp ((-t) / tau)) t + Kg * v + (yi - Kg * v) * exp ((-t) / tau) = Kg * v := by
  have hder : HasDerivAt (fun t ↦ Kg * v + (yi - Kg * v) * exp ((-t) / tau)) _ t :=
    (((hasDerivAt_id' _).fun_neg.div_const tau).exp.const_mul (yi - Kg * v)).const_add (Kg * v)
  rw [hder.deriv]
  field_simp
  ring

/-- At t = th, the rising branch y(t) = Kg·dr·(1 − exp(−t/tau)) has slope (Kg·dr − a)/tau, where a = Kg·dr·(1 − exp(−th/tau)). -/
theorem slope_of_rising_branch_at_dead_time (th tau Kg dr : ℝ) (hth : 0 < th) (htau : 0 < tau) (hKg : 0 < Kg) (hdr : 0 < dr) :
    deriv (fun t ↦ Kg * dr * (1 - exp ((-t) / tau))) th = (Kg * dr - Kg * dr * (1 - exp ((-th) / tau))) / tau := by
  have hder : HasDerivAt (fun t ↦ Kg * dr * (1 - exp ((-t) / tau))) _ th :=
    (((hasDerivAt_id' _).fun_neg.div_const tau).exp.const_sub 1).const_mul (Kg * dr)
  rw [hder.deriv]
  ring

/-- At t = th, the falling branch y(t) = −Kg·dr + Kg·dr·(2 − exp(−th/tau))·exp(−(t − th)/tau) has slope −(Kg·dr + a)/tau, where a = Kg·dr·(1 − exp(−th/tau)). -/
theorem slope_of_falling_branch_at_dead_time (th tau Kg dr : ℝ) (hth : 0 < th) (htau : 0 < tau) (hKg : 0 < Kg) (hdr : 0 < dr) :
    deriv (fun t ↦ (-Kg) * dr + Kg * dr * (2 - exp ((-th) / tau)) * exp ((-(t - th)) / tau)) th = (-(Kg * dr + Kg * dr * (1 - exp ((-th) / tau)))) / tau := by
  have hder : HasDerivAt (fun t ↦ (-Kg) * dr + Kg * dr * (2 - exp ((-th) / tau)) * exp ((-(t - th)) / tau)) _ th :=
    ((((hasDerivAt_id' _).sub_const th).fun_neg.div_const tau).exp.const_mul (Kg * dr * (2 - exp ((-th) / tau)))).const_add ((-Kg) * dr)
  rw [hder.deriv]
  simp
  ring

/-- For a temperature T = Tz·(1 + z) above the set point, the difference T⁴ − Tz⁴ equals the linear term 4·Tz³·(Tz·z) times the factor 1 + 3z/2 + z² + z³/4. -/
theorem fourth_power_excess_eq_linear_term_times_correction (z Tz : ℝ) (hz : 0 < z) (hTz : 0 < Tz) :
    (Tz * (1 + z)) ^ 4 - Tz ^ 4 = 4 * Tz ^ 3 * (Tz * z) * (1 + 3 * z / 2 + z ^ 2 + z ^ 3 / 4) := by
  ring

end RelayControlOfAFurnaceZone
